import Mathlib

/-!
# Precursor transport through a gas film with net flow

A precursor crosses a steady ideal-gas film to a reacting wafer; fluxes count positive towards the wafer. Its mole fraction is xs at the wafer, xo at the outer edge. A link carries precursor flux a·(outer fraction) − b·(inner fraction), where a−b equals the total molar flux nf. The film is split into inner and outer links with outward coefficients b1 and b2.

For three species with equal diffusivities, xa, xb, 1−xa−xb are mole fractions and fa, fb, fc fluxes, precursor first. kap is total molar concentration times diffusivity, zz distance from the wafer, and w gas molecules released minus consumed per precursor molecule, making the total flux −w·fa.

The hypotheses cover opposite flow directions: the link and Maxwell–Stefan theorems assume net flow towards the wafer (nf or fa, fb, fc positive), the profile theorem net flow away (w, fa positive).
-/

open Real

namespace PrecursorTransportThroughAGasFilm

/-- For net flow towards the wafer, let a1 = b1 + nf, a2 = b2 + nf, and give the middle site the mole fraction x1 = (a2·xo + b1·xs)/(a1 + b2). The precursor flux a1·x1 − b1·xs through the inner link then equals (a1·a2·xo − b1·b2·xs)/(a1 + b2). -/
theorem inner_link_flux_in_terms_of_end_fractions (b1 b2 nf xs xo : ℝ) (hb1 : 0 < b1) (hb2 : 0 < b2) (hnf : 0 < nf) (hxs : 0 < xs)
    (hxo : 0 < xo) :
    (b1 + nf) * ((b2 + nf) * xo + b1 * xs) / (b1 + nf + b2) - b1 * xs = ((b1 + nf) * (b2 + nf) * xo - b1 * b2 * xs) / (b1 + nf + b2) := by
  field_simp
  ring

/-- With the same a1, a2 and middle mole fraction x1, and net flow towards the wafer, the precursor flux a2·xo − b2·x1 through the outer link also equals (a1·a2·xo − b1·b2·xs)/(a1 + b2). -/
theorem outer_link_flux_in_terms_of_end_fractions (b1 b2 nf xs xo : ℝ) (hb1 : 0 < b1) (hb2 : 0 < b2) (hnf : 0 < nf) (hxs : 0 < xs)
    (hxo : 0 < xo) :
    (b2 + nf) * xo - b2 * ((b2 + nf) * xo + b1 * xs) / (b1 + nf + b2) = ((b1 + nf) * (b2 + nf) * xo - b1 * b2 * xs) / (b1 + nf + b2) := by
  field_simp
  ring

/-- For net flow towards the wafer, with a1 = b1 + nf and a2 = b2 + nf, the inward coefficient a1·a2/(a1 + b2) of the two links in series minus their outward coefficient b1·b2/(a1 + b2) equals the total flux nf. -/
theorem combined_link_coefficients_differ_by_total_flux (b1 b2 nf : ℝ) (hb1 : 0 < b1) (hb2 : 0 < b2) (hnf : 0 < nf) :
    ((b1 + nf) * (b2 + nf) - b1 * b2) / (b1 + nf + b2) = nf := by
  field_simp
  ring

/-- For three species, all flowing towards the wafer, the precursor's Maxwell–Stefan sum, with the common diffusivity factored out, equals the precursor flux fa minus its mole fraction xa times the total flux fa + fb + fc. -/
theorem ternary_maxwell_stefan_sum_eq_flux_minus_convection (xa xb fa fb fc : ℝ) (hxa : 0 < xa) (hxb : 0 < xb) (hfa : 0 < fa) (hfb : 0 < fb)
    (hfc : 0 < fc) :
    xb * fa - xa * fb + ((1 - xa - xb) * fa - xa * fc) = fa - xa * (fa + fb + fc) := by
  ring

/-- For net flow away from the wafer (w > 0, fa > 0), the precursor mole fraction profile x(zz) = ((1 + w·xs)·exp(w·fa·zz/kap) − 1)/w satisfies kap·dx/dzz = fa·(1 + w·xs)·exp(w·fa·zz/kap) at zz > 0. The right side is fa·(1 + w·x(zz)) written out. -/
theorem exponential_profile_gradient_for_net_outflow (xs kap w zz fa : ℝ) (hxs : 0 < xs) (hkap : 0 < kap) (hw : 0 < w) (hzz : 0 < zz)
    (hfa : 0 < fa) :
    kap * deriv (fun zz ↦ ((1 + w * xs) * exp (w * fa * zz / kap) - 1) / w) zz = fa * (1 + w * xs) * exp (w * fa * zz / kap) := by
  have hder : HasDerivAt (fun zz ↦ ((1 + w * xs) * exp (w * fa * zz / kap) - 1) / w) _ zz :=
    (((((hasDerivAt_id' _).const_mul (w * fa)).div_const kap).exp.const_mul (1 + w * xs)).sub_const 1).div_const w
  rw [hder.deriv]
  field_simp

end PrecursorTransportThroughAGasFilm
